import Mathlib

/-!
# Angular factor of the energy of two axial quadrupoles: identities for its lower and upper bounds

Two rigid axial point quadrupoles with moments Θ_A and Θ_B (Θ = ½Σq(3z² − r²), z along the axis) lie a distance R apart in vacuum. Their Coulomb energy is U = Θ_AΘ_B·f/(4πε₀R⁵), where the angular factor f is called fvw below. Their axes make polar angles θ_A, θ_B in [0, π] with the line of centres and differ in azimuth by φ. Put v = cos θ_A cos θ_B, sg = sin θ_A sin θ_B and w = sg·cos φ. The first theorem takes as a hypothesis that

fvw = ¾(−4 + 5sg² + 2w² − 16wv + 12v²).

Since |w| ≤ sg, the quadratic part 5sg² + 2w² − 16wv + 12v² is at most 7sg² + 16sg|v| + 12v². In the second theorem, v stands for |cos θ_A cos θ_B|. Both theorems are algebraic identities for real numbers, used in deriving −3 ≤ f ≤ 6.
-/

open Real

namespace AngularFactorOfTheEnergyOf

/-- Completing the square in the angular factor of the quadrupole–quadrupole energy gives fvw + 3 = ¾[5(sg² − w²) + 7(w − 8v/7)² + (20/7)v²]. -/
theorem angular_factor_add_three_completed_square (v w sg fvw : ℝ)
    (efvw : fvw = 3 / 4 * ((-4) + 5 * sg ^ 2 + 2 * w ^ 2 - 16 * w * v + 12 * v ^ 2)) :
    fvw + 3 = 3 / 4 * (5 * (sg ^ 2 - w ^ 2) + 7 * (w - 8 * v / 7) ^ 2 + 20 / 7 * v ^ 2) := by
  subst efvw
  ring

/-- The upper estimate 7sg² + 16sg·v + 12v² for the quadratic part of the angular factor equals 12(sg + v)² − 5sg² − 8sg·v. Here v stands for |cos θ_A cos θ_B|. -/
theorem quadratic_part_upper_estimate_rewritten (v sg : ℝ) :
    7 * sg ^ 2 + 16 * sg * v + 12 * v ^ 2 = 12 * (sg + v) ^ 2 - 5 * sg ^ 2 - 8 * sg * v := by
  ring

end AngularFactorOfTheEnergyOf
